import Mathlib

/-!
# Parallel resistance of the shunt branch of an integrated inductor

In the pi equivalent circuit of an integrated inductor, the electric field in the uniform silicon bulk is assumed curl-free, so eddy currents are neglected. The bulk then acts as a resistance Rs in parallel with a capacitance Cs. The shunt branch is this pair in series with Co, the combined series capacitance of the lossless oxide and epitaxial layer. At angular frequency w, its parallel resistance, the reciprocal of the real part of its admittance, is

Rp = 1/(w²·Co²·Rs) + Rs·(Co + Cs)²/Co².

The theorems take this expression as given. At fixed voltage, a smaller Rp means more loss. The worst substrate resistance is R* = 1/(w·(Co + Cs)), where Rp takes its least value, Rp,min = 2·(Co + Cs)/(w·Co²). The symbol x is the ratio Rs/R*. The quantities w, Co, Cs and x are positive.
-/

open Real

namespace ParallelResistanceOfTheShuntBranch

/-- At Rs = R*, minus the derivative with respect to Rs of the first term of Rp, 1/(w²·Co²·Rs), equals (Co + Cs)²/Co², the slope of the second term. -/
theorem parallel_resistance_slopes_cancel_at_worst_resistance (w Co Cs : ℝ) (hw : 0 < w) (hCo : 0 < Co) (hCs : 0 < Cs) :
    -deriv (fun Rs ↦ 1 / (w ^ 2 * Co ^ 2 * Rs)) (1 / (w * (Co + Cs))) = (Co + Cs) ^ 2 / Co ^ 2 := by
  have hder : HasDerivAt (fun Rs ↦ 1 / (w ^ 2 * Co ^ 2 * Rs)) _ (1 / (w * (Co + Cs))) :=
    (hasDerivAt_const _ 1).fun_div ((hasDerivAt_id' _).const_mul (w ^ 2 * Co ^ 2)) (by positivity)
  rw [hder.deriv]
  field_simp
  ring

/-- At the substrate resistance Rs = x·R*, the parallel resistance Rp of the shunt branch equals Rp,min·(1 + x²)/(2x). -/
theorem parallel_resistance_in_terms_of_resistance_ratio (w Co Cs x : ℝ) (hw : 0 < w) (hCo : 0 < Co) (hCs : 0 < Cs) (hx : 0 < x) :
    1 / (w ^ 2 * Co ^ 2 * (x / (w * (Co + Cs)))) + x / (w * (Co + Cs)) * (Co + Cs) ^ 2 / Co ^ 2 = 2 * (Co + Cs) / (w * Co ^ 2) * (1 + x ^ 2) / (2 * x) := by
  field_simp

end ParallelResistanceOfTheShuntBranch
